import Mathlib

/-!
# Voltage, current and impedance of a distributed gate finger

A gate finger has end-to-end resistance Rr and capacitance C to ground, both spread uniformly. Position x is measured in units of the finger width. Ideal contacts hold x = 0, or both x = 0 and x = 1, at the terminal voltage V0. The voltage obeys d²V/dx² = θ²V with θ² = jωRrC, and the current toward increasing x is −(dV/dx)/Rr. The theorems replace the complex θ by a positive real t.

With one contact, V = V0·cosh(t(1 − x))/cosh t and Ione is the current at x. With two, V = V0·cosh(t(1/2 − x))/cosh(t/2) and Igtwo is the terminal current: the current at 0 minus that at 1. For thermal noise, the terminal is grounded and a unit series voltage source sits at position s.
-/

open Real

namespace VoltageCurrentAndImpedanceOfA

/-- With one contact, the voltage profile equals the terminal voltage V0 at x = 0. -/
theorem one_contact_voltage_at_contact (t V0 : ℝ) (ht : 0 < t) (hV0 : 0 < V0) :
    V0 * cosh (t * (1 - 0)) / cosh t = V0 := by
  field_simp
  ring

/-- With one contact, Ohm's law applied to the voltage profile gives the current V0·t·sinh(t(1 − x))/(Rr·cosh t) at position x. -/
theorem one_contact_current_profile (x t Rr V0 Ione : ℝ) (hx : 0 < x) (ht : 0 < t) (hRr : 0 < Rr) (hV0 : 0 < V0)
    (eIone : Ione = (-deriv (fun x ↦ V0 * cosh (t * (1 - x)) / cosh t) x) / Rr) :
    Ione = V0 * t * sinh (t * (1 - x)) / (Rr * cosh t) := by
  subst eIone
  have hder : HasDerivAt (fun x ↦ V0 * cosh (t * (1 - x)) / cosh t) _ x :=
    ((((hasDerivAt_id' _).const_sub 1).const_mul t).cosh.const_mul V0).div_const (cosh t)
  rw [hder.deriv]
  ring

/-- With one contact, the terminal voltage divided by the current at x = 0 is Rr·coth(t)/t. -/
theorem one_contact_input_impedance (t Rr V0 : ℝ) (ht : 0 < t) (hRr : 0 < Rr) (hV0 : 0 < V0)
    (hne : (-deriv (fun x ↦ V0 * cosh (t * (1 - x)) / cosh t) 0) / Rr ≠ 0) :
    V0 / ((-deriv (fun x ↦ V0 * cosh (t * (1 - x)) / cosh t) 0) / Rr) = Rr * cosh t / (t * sinh t) := by
  have hder : HasDerivAt (fun x ↦ V0 * cosh (t * (1 - x)) / cosh t) _ 0 :=
    ((((hasDerivAt_id' _).const_sub 1).const_mul t).cosh.const_mul V0).div_const (cosh t)
  rw [hder.deriv]
  field_simp
  ring

/-- With two contacts, the voltage profile equals the terminal voltage V0 at x = 1. -/
theorem two_contact_voltage_at_far_contact (t V0 : ℝ) (ht : 0 < t) (hV0 : 0 < V0) :
    V0 * cosh (t * (1 / 2 - 1)) / cosh (t / 2) = V0 := by
  simp only [Real.sinh_eq, Real.cosh_eq, Real.tanh_eq_sinh_div_cosh]
  field_simp
  ring

/-- With two contacts, the current at x = 0 minus the current at x = 1 is 2·V0·t·tanh(t/2)/Rr. -/
theorem two_contact_terminal_current (t Rr V0 Igtwo : ℝ) (ht : 0 < t) (hRr : 0 < Rr) (hV0 : 0 < V0)
    (eIgtwo : Igtwo = (-deriv (fun x ↦ V0 * cosh (t * (1 / 2 - x)) / cosh (t / 2)) 0) / Rr - (-deriv (fun x ↦ V0 * cosh (t * (1 / 2 - x)) / cosh (t / 2)) 1) / Rr) :
    Igtwo = 2 * V0 * t * tanh (t / 2) / Rr := by
  subst eIgtwo
  have hder1 : HasDerivAt (fun x ↦ V0 * cosh (t * (1 / 2 - x)) / cosh (t / 2)) _ 0 :=
    ((((hasDerivAt_id' _).const_sub (1 / 2)).const_mul t).cosh.const_mul V0).div_const (cosh (t / 2))
  have hder2 : HasDerivAt (fun x ↦ V0 * cosh (t * (1 / 2 - x)) / cosh (t / 2)) _ 1 :=
    ((((hasDerivAt_id' _).const_sub (1 / 2)).const_mul t).cosh.const_mul V0).div_const (cosh (t / 2))
  rw [hder1.deriv, hder2.deriv]
  simp only [Real.sinh_eq, Real.cosh_eq, Real.tanh_eq_sinh_div_cosh]
  field_simp
  ring

/-- With one contact, the current at position x is the fraction sinh(t(1 − x))/sinh t of the terminal current. -/
theorem one_contact_current_fraction (x t Rr V0 Ione : ℝ) (hx : 0 < x) (ht : 0 < t) (hRr : 0 < Rr) (hV0 : 0 < V0)
    (hne : (-deriv (fun x ↦ V0 * cosh (t * (1 - x)) / cosh t) 0) / Rr ≠ 0)
    (eIone : Ione = (-deriv (fun x ↦ V0 * cosh (t * (1 - x)) / cosh t) x) / Rr) :
    Ione / ((-deriv (fun x ↦ V0 * cosh (t * (1 - x)) / cosh t) 0) / Rr) = sinh (t * (1 - x)) / sinh t := by
  subst eIone
  have hder1 : HasDerivAt (fun x ↦ V0 * cosh (t * (1 - x)) / cosh t) _ x :=
    ((((hasDerivAt_id' _).const_sub 1).const_mul t).cosh.const_mul V0).div_const (cosh t)
  have hder2 : HasDerivAt (fun x ↦ V0 * cosh (t * (1 - x)) / cosh t) _ 0 :=
    ((((hasDerivAt_id' _).const_sub 1).const_mul t).cosh.const_mul V0).div_const (cosh t)
  rw [hder1.deriv, hder2.deriv]
  field_simp
  ring

/-- With one contact, the voltage profiles cosh(ts)·cosh(t(1 − x))/cosh t beyond the source and −sinh(t(1 − s))·sinh(tx)/cosh t before it have the same slope at x = s. -/
theorem one_contact_slopes_match_at_source (s t : ℝ) (hs : 0 < s) (ht : 0 < t) :
    deriv (fun x ↦ cosh (t * s) * cosh (t * (1 - x)) / cosh t) s = deriv (fun x ↦ (-sinh (t * (1 - s))) * sinh (t * x) / cosh t) s := by
  have hder1 : HasDerivAt (fun x ↦ cosh (t * s) * cosh (t * (1 - x)) / cosh t) _ s :=
    ((((hasDerivAt_id' _).const_sub 1).const_mul t).cosh.const_mul (cosh (t * s))).div_const (cosh t)
  have hder2 : HasDerivAt (fun x ↦ (-sinh (t * (1 - s))) * sinh (t * x) / cosh t) _ s :=
    (((hasDerivAt_id' _).const_mul t).sinh.const_mul (-sinh (t * (1 - s)))).div_const (cosh t)
  rw [hder1.deriv, hder2.deriv]
  ring

/-- With two contacts, the voltage profiles cosh(ts)·sinh(t(1 − x))/sinh t beyond the source and −cosh(t(1 − s))·sinh(tx)/sinh t before it have the same slope at x = s. -/
theorem two_contact_slopes_match_at_source (s t : ℝ) (hs : 0 < s) (ht : 0 < t) :
    deriv (fun x ↦ cosh (t * s) * sinh (t * (1 - x)) / sinh t) s = deriv (fun x ↦ (-cosh (t * (1 - s))) * sinh (t * x) / sinh t) s := by
  have hder1 : HasDerivAt (fun x ↦ cosh (t * s) * sinh (t * (1 - x)) / sinh t) _ s :=
    ((((hasDerivAt_id' _).const_sub 1).const_mul t).sinh.const_mul (cosh (t * s))).div_const (sinh t)
  have hder2 : HasDerivAt (fun x ↦ (-cosh (t * (1 - s))) * sinh (t * x) / sinh t) _ s :=
    (((hasDerivAt_id' _).const_mul t).sinh.const_mul (-cosh (t * (1 - s)))).div_const (sinh t)
  rw [hder1.deriv, hder2.deriv]
  ring

end VoltageCurrentAndImpedanceOfA
